# On-site screening forces intersite antiscreening when $P$ has zero and $v$ has equal row sums

## Entrywise screening fails

Take the rule that screening lowers every matrix element of the interaction, $W_{ij} \le v_{ij}$, where $v$ is the bare and $W$ the screened interaction between sites $i$ and $j$. Used as a bound on effective lattice parameters, it rejects correct results. If the polarizability $P$ has zero row sums, all rows of $v$ have the same sum and $1 - vP$ is invertible, then any lowering of $W_{ii}$ is paid for by a rise of some $W_{ij}$. The setting is RPA-type screening of the on-site and intersite parameters of an extended Hubbard model, with static real matrices on a finite set of sites and the screening charge on those same sites.

## Model and results

A total potential $\phi$ on the sites, the external one plus that of the induced charge, goes with the induced density $P\phi$, and $W = v + vPW$ gives $W = (1 - vP)^{-1} v$, which is `screened v P`. All matrices are of type `Matrix n n ℝ`, with `n` the finite set of sites. Lean's inverse of a singular matrix is zero, so `IsUnit (1 - v * P).det` is always either assumed or proved.

The hypothesis `hP`, $\sum_j P_{ij} = 0$, says that a uniform potential induces no density. For symmetric $P$ this is the same as zero total induced charge for any potential. The hypothesis `hv`, $\sum_j v_{ij} = s$ for all $i$, says that a unit charge on every site produces the same potential $s$ on every site, as it does for equivalent sites. Under these, `row_sum_rule` states $\sum_j W_{ij} = s$, and `exists_antiscreened` states that $W_{ii} < v_{ii}$, which is assumed there, gives some $j \ne i$ with $W_{ij} > v_{ij}$. Neither needs symmetry or a sign of $v$ or $P$.

The cluster has $N$ sites (`Fintype.card n`), with `bare` equal to $U$ on site and $V$ between any two sites, and `pol` equal to $-p(N-1)$ on site and $p$ otherwise. The constant $p$ measures how readily charge moves between sites; it is postulated and not computed from a Hamiltonian. Put $D = U - V$ and $\delta = pD^2/(1 + NpD)$, which is `shift`. For $V < U$, $p > 0$ and $i \ne j$, so $N \ge 2$, `cluster_antiscreening` gives invertibility and
$$W_{ii} = U - (N-1)\delta < U, \qquad W_{ij} = V + \delta > V.$$
For the dimer, with sites $0$ and $1$, `dimer_antiscreening` gives invertibility, $W_{00} < U$, $V < W_{01} < W_{00}$ and $W_{00} + W_{01} = U + V$. No sign of $V$ is required, but antiscreening here means only $W_{ij} > v_{ij}$: for a negative $v_{ij}$ such a rise can reduce the magnitude of the interaction. Frequency dependence, spin and distance-dependent $V$ in the closed form are not treated.

## The uniform mode is unscreened

Let $e$ be the vector with all entries $1$. Then $Pe = 0$ and $ve = se$. Hence $(1 - vP)e = e$, and applying the inverse gives $(1 - vP)^{-1}e = e$. So $We = (1 - vP)^{-1} s e = se$, whose component $i$ is the sum rule. If $W_{ii} < v_{ii}$ and $W_{ij} \le v_{ij}$ for all $j \ne i$, summing over the row gives $s < s$, which is impossible.

## Closed form on the cluster

With $J$ the all-ones matrix, $J^2 = NJ$, $v = D\,1 + VJ$ and $P = -Np\,1 + pJ$. Then $JP = PJ = -NpJ + pNJ = 0$, so $vP = Pv = DP$ and $P^2 = -NpP$. For a real number $c$,
$$(1 - DP)(1 + cP) = 1 + \big[c(1 + NpD) - D\big]P .$$
If $1 + NpD \neq 0$, the choice $c = D/(1 + NpD)$ removes the bracket, and
$$W = (1 + cP)v = v + \frac{D^2}{1 + NpD}\,P .$$
Inserting the entries of $P$ gives $W_{ii}$ and $W_{ij}$ above, and $\delta > 0$ when $D, p > 0$. For $N = 2$ the shifts cancel in the sum, and $W_{00} - W_{01} = D - 2\delta = D/(1 + 2pD) > 0$. At $U = 2$, $V = 1$, $p = 1$ one finds $\delta = 1/3$, $W_{00} = 5/3$, $W_{01} = 4/3$.

## A local polarizability breaks the sum rule

Keep $U = 2$, $V = 1$, but take $P = -1$, minus the identity, whose rows sum to $-1$. This $P$ changes the total charge on the two sites, so it is not the response of an isolated dimer; it serves to show what happens without `hP`. Then $1 - vP = \begin{pmatrix}3&1\\1&3\end{pmatrix}$ is invertible and $W = \tfrac18\begin{pmatrix}5&1\\1&5\end{pmatrix}$. Both entries fall, and the row sum is $3/4$ instead of $3$. This example is plain arithmetic and is not among the theorems below.

## The Lean file

```lean
import Mathlib

open Matrix

namespace NonlocalAntiscreening

noncomputable section

variable {n : Type*} [Fintype n] [DecidableEq n]

/-- The statically screened interaction `W = (1 - v P)⁻¹ v` for a bare interaction `v`
and a polarizability `P` on a finite set of sites. -/
def screened (v P : Matrix n n ℝ) : Matrix n n ℝ := (1 - v * P)⁻¹ * v

/-- Bare interaction on a cluster of equivalent sites: `U` on site, `V` between any two
different sites. -/
def bare (n : Type*) [DecidableEq n] (U V : ℝ) : Matrix n n ℝ :=
  of fun i j => if i = j then U else V

/-- Polarizability on a cluster of `N` equivalent sites: `-p (N - 1)` on site and `p`
between different sites. -/
def pol (n : Type*) [Fintype n] [DecidableEq n] (p : ℝ) : Matrix n n ℝ :=
  of fun i j => if i = j then -(p * ((Fintype.card n : ℝ) - 1)) else p

/-- The shift `δ = p (U - V)² / (1 + N p (U - V))`. -/
def shift (N U V p : ℝ) : ℝ := p * (U - V) ^ 2 / (1 + N * p * (U - V))

/-- Bare interaction of the dimer, `[[U, V], [V, U]]`. -/
def dimerV (U V : ℝ) : Matrix (Fin 2) (Fin 2) ℝ := !![U, V; V, U]

/-- Polarizability of the dimer, `-p [[1, -1], [-1, 1]]`. -/
def dimerP (p : ℝ) : Matrix (Fin 2) (Fin 2) ℝ := (-p) • !![1, -1; -1, 1]

/-- Sum rule: if `1 - v P` is invertible, every row of `P` sums to zero and every row of `v` sums to
`s`, then every row of `W` sums to `s`. -/
theorem row_sum_rule (v P : Matrix n n ℝ) (s : ℝ) (h : IsUnit (1 - v * P).det)
    (hP : ∀ i, ∑ j, P i j = 0) (hv : ∀ i, ∑ j, v i j = s) (i : n) :
    ∑ j, screened v P i j = s := by
  have hP1 : P *ᵥ (fun _ => (1 : ℝ)) = 0 := by
    ext k
    simp [mulVec, dotProduct, hP]
  have hv1 : v *ᵥ (fun _ => (1 : ℝ)) = s • (fun _ => (1 : ℝ)) := by
    ext k
    simp [mulVec, dotProduct, hv]
  -- a uniform potential induces no charge, so it is not screened
  have hA : (1 - v * P) *ᵥ (fun _ => (1 : ℝ)) = fun _ => (1 : ℝ) := by
    rw [sub_mulVec, one_mulVec, ← mulVec_mulVec, hP1, mulVec_zero, sub_zero]
  have hinv : (1 - v * P)⁻¹ *ᵥ (fun _ => (1 : ℝ)) = fun _ => (1 : ℝ) := by
    calc (1 - v * P)⁻¹ *ᵥ (fun _ => (1 : ℝ))
        = (1 - v * P)⁻¹ *ᵥ ((1 - v * P) *ᵥ (fun _ => (1 : ℝ))) := by rw [hA]
      _ = fun _ => (1 : ℝ) := by
        rw [mulVec_mulVec, nonsing_inv_mul _ h, one_mulVec]
  have hW : screened v P *ᵥ (fun _ => (1 : ℝ)) = s • (fun _ => (1 : ℝ)) := by
    rw [screened, ← mulVec_mulVec, hv1, mulVec_smul, hinv]
  simpa [mulVec, dotProduct] using congrFun hW i

/-- Under the conditions of the sum rule, if the on-site interaction at `i` is screened,
`W i i < v i i`, then some intersite interaction is antiscreened, `v i j < W i j`. -/
theorem exists_antiscreened (v P : Matrix n n ℝ) (s : ℝ) (h : IsUnit (1 - v * P).det)
    (hP : ∀ i, ∑ j, P i j = 0) (hv : ∀ i, ∑ j, v i j = s) (i : n)
    (hi : screened v P i i < v i i) : ∃ j, j ≠ i ∧ v i j < screened v P i j := by
  by_contra hcon
  have hle : ∀ j ∈ (Finset.univ : Finset n), screened v P i j ≤ v i j := by
    intro j _
    by_cases hj : j = i
    · rw [hj]; exact hi.le
    · exact not_lt.mp fun hlt => hcon ⟨j, hj, hlt⟩
  -- entrywise screening would lower the row sum
  have hlt := Finset.sum_lt_sum hle ⟨i, Finset.mem_univ i, hi⟩
  rw [row_sum_rule v P s h hP hv i, hv i] at hlt
  exact lt_irrefl _ hlt

/-- On the cluster of `N` sites, `v P = P v = (U - V) P` and `P² = -N p P`. -/
theorem cluster_products (U V p : ℝ) :
    bare n U V * pol n p = (U - V) • pol n p ∧ pol n p * bare n U V = (U - V) • pol n p ∧
      pol n p * pol n p = (-((Fintype.card n : ℝ) * p)) • pol n p := by
  obtain ⟨J, hJ⟩ : ∃ J : Matrix n n ℝ, J = of fun _ _ => (1 : ℝ) := ⟨_, rfl⟩
  have hJJ : J * J = (Fintype.card n : ℝ) • J := by
    ext i j
    simp [hJ, Matrix.mul_apply]
  have hv : bare n U V = (U - V) • (1 : Matrix n n ℝ) + V • J := by
    ext i j
    simp only [bare, hJ, of_apply, Matrix.add_apply, Matrix.smul_apply, Matrix.one_apply,
      smul_eq_mul]
    split_ifs <;> ring
  have hP : pol n p = (-(p * (Fintype.card n : ℝ))) • (1 : Matrix n n ℝ) + p • J := by
    ext i j
    simp only [pol, hJ, of_apply, Matrix.add_apply, Matrix.smul_apply, Matrix.one_apply,
      smul_eq_mul]
    split_ifs <;> ring
  rw [hv, hP]
  refine ⟨?_, ?_, ?_⟩ <;>
    simp only [add_mul, mul_add, smul_mul_assoc, mul_smul_comm, one_mul, mul_one, hJJ] <;>
    module

/-- If `1 + N p (U - V) ≠ 0`, then on the cluster `1 - v P` is invertible and
`W = v + (U - V)² / (1 + N p (U - V)) P`. -/
theorem cluster_closed_form (U V p : ℝ) (h : 1 + (Fintype.card n : ℝ) * p * (U - V) ≠ 0) :
    IsUnit (1 - bare n U V * pol n p).det ∧
      screened (bare n U V) (pol n p) =
        bare n U V + ((U - V) ^ 2 / (1 + (Fintype.card n : ℝ) * p * (U - V))) • pol n p := by
  obtain ⟨hvP, hPv, hPP⟩ := cluster_products (n := n) U V p
  obtain ⟨c, hcdef⟩ : ∃ c : ℝ, c = (U - V) / (1 + (Fintype.card n : ℝ) * p * (U - V)) :=
    ⟨_, rfl⟩
  have hc : c * (1 + (Fintype.card n : ℝ) * p * (U - V)) = U - V := by
    rw [hcdef]; exact div_mul_cancel₀ _ h
  -- the inverse dielectric matrix is `1 + c P`
  have hinv : (1 - bare n U V * pol n p) * (1 + c • pol n p) = 1 := by
    have h1 : (1 - bare n U V * pol n p) * (1 + c • pol n p) =
        1 + (c * (1 + (Fintype.card n : ℝ) * p * (U - V)) - (U - V)) • pol n p := by
      rw [hvP]
      simp only [sub_mul, mul_add, smul_mul_assoc, mul_smul_comm, one_mul, mul_one, hPP]
      module
    rw [h1, hc, sub_self, zero_smul, add_zero]
  refine ⟨isUnit_det_of_right_inverse hinv, ?_⟩
  have hs : (U - V) ^ 2 / (1 + (Fintype.card n : ℝ) * p * (U - V)) = c * (U - V) := by
    rw [hcdef]; ring
  rw [screened, inv_eq_right_inv hinv, add_mul, one_mul, smul_mul_assoc, hPv, smul_smul, hs]

/-- On the cluster with `V < U`, `0 < p` and sites `i ≠ j`: `1 - v P` is invertible,
`W i i = U - (N - 1) δ < U` and `W i j = V + δ > V`. -/
theorem cluster_antiscreening (U V p : ℝ) (hUV : V < U) (hp : 0 < p) (i j : n) (hij : i ≠ j) :
    IsUnit (1 - bare n U V * pol n p).det ∧
      screened (bare n U V) (pol n p) i i =
        U - ((Fintype.card n : ℝ) - 1) * shift (Fintype.card n) U V p ∧
      screened (bare n U V) (pol n p) i j = V + shift (Fintype.card n) U V p ∧
      screened (bare n U V) (pol n p) i i < U ∧ V < screened (bare n U V) (pol n p) i j := by
  have hD : 0 < U - V := sub_pos.mpr hUV
  have hN : (1 : ℝ) < (Fintype.card n : ℝ) := by
    exact_mod_cast Fintype.one_lt_card_iff.mpr ⟨i, j, hij⟩
  have hden : 0 < 1 + (Fintype.card n : ℝ) * p * (U - V) := by positivity
  have hδ : 0 < shift (Fintype.card n) U V p := div_pos (by positivity) hden
  obtain ⟨hu, hW⟩ := cluster_closed_form (n := n) U V p hden.ne'
  have h1 : screened (bare n U V) (pol n p) i i =
      U - ((Fintype.card n : ℝ) - 1) * shift (Fintype.card n) U V p := by
    rw [hW]
    simp only [bare, pol, shift, of_apply, Matrix.add_apply, Matrix.smul_apply, smul_eq_mul,
      if_true, eq_self]
    ring
  have h2 : screened (bare n U V) (pol n p) i j = V + shift (Fintype.card n) U V p := by
    rw [hW]
    simp only [bare, pol, shift, of_apply, Matrix.add_apply, Matrix.smul_apply, smul_eq_mul,
      if_neg hij]
    ring
  have h3 := mul_pos (sub_pos.mpr hN) hδ
  exact ⟨hu, h1, h2, by linarith, by linarith⟩

/-- Dimer with `V < U` and `0 < p`: `1 - v P` is invertible, the on-site `W` is below `U`, the
intersite `W` is above `V` but below the on-site `W`, and the two add up to `U + V`. -/
theorem dimer_antiscreening (U V p : ℝ) (hUV : V < U) (hp : 0 < p) :
    IsUnit (1 - dimerV U V * dimerP p).det ∧
      screened (dimerV U V) (dimerP p) 0 0 < U ∧
      V < screened (dimerV U V) (dimerP p) 0 1 ∧
      screened (dimerV U V) (dimerP p) 0 1 < screened (dimerV U V) (dimerP p) 0 0 ∧
      screened (dimerV U V) (dimerP p) 0 0 + screened (dimerV U V) (dimerP p) 0 1 = U + V := by
  have hv : dimerV U V = bare (Fin 2) U V := by
    ext i j
    fin_cases i <;> fin_cases j <;> simp [dimerV, bare]
  have hP : dimerP p = pol (Fin 2) p := by
    ext i j
    fin_cases i <;> fin_cases j <;> norm_num [dimerP, pol]
  obtain ⟨hu, h1, h2, h3, h4⟩ :=
    cluster_antiscreening (n := Fin 2) U V p hUV hp 0 1 zero_ne_one
  have hc : ((Fintype.card (Fin 2) : ℕ) : ℝ) = 2 := by simp
  rw [hc] at h1 h2
  have hD : 0 < U - V := sub_pos.mpr hUV
  -- the shift stays below half the gap `U - V`
  have hδ : shift 2 U V p < (U - V) / 2 := by
    rw [shift, div_lt_div_iff₀ (by positivity) (by norm_num)]
    nlinarith
  rw [hv, hP]
  exact ⟨hu, h3, h4, by linarith, by linarith⟩

/-- The dimer with `U = 2`, `V = 1`, `p = 1` has invertible `1 - v P`, zero row sums of `P`,
row sums of `v` equal to `3`, and a screened on-site interaction. -/
theorem exists_antiscreened_witness :
    IsUnit (1 - dimerV 2 1 * dimerP 1).det ∧ (∀ i, ∑ j, dimerP 1 i j = 0) ∧
      (∀ i, ∑ j, dimerV 2 1 i j = 3) ∧
      screened (dimerV 2 1) (dimerP 1) 0 0 < dimerV 2 1 0 0 := by
  obtain ⟨hu, h1, -⟩ := dimer_antiscreening 2 1 1 (by norm_num) (by norm_num)
  refine ⟨hu, ?_, ?_, ?_⟩
  · intro i
    fin_cases i <;> norm_num [dimerP, Fin.sum_univ_two]
  · intro i
    fin_cases i <;> norm_num [dimerV, Fin.sum_univ_two]
  · have h2 : dimerV 2 1 0 0 = 2 := by simp [dimerV]
    rw [h2]
    exact h1

end

end NonlocalAntiscreening
```

```lean
#print axioms NonlocalAntiscreening.exists_antiscreened
#print axioms NonlocalAntiscreening.dimer_antiscreening
```

```
'NonlocalAntiscreening.exists_antiscreened' depends on axioms: [propext, Classical.choice, Quot.sound]
'NonlocalAntiscreening.dimer_antiscreening' depends on axioms: [propext, Classical.choice, Quot.sound]
```

## From the algebra to the tactics

In `row_sum_rule` the vector $e$ is `fun _ => (1 : ℝ)`. The steps `hP1` and `hv1` are $Pe = 0$ and $ve = se$, `hA` and `hinv` are the two statements that $e$ is fixed, the second using `nonsing_inv_mul`, and `hW` is $We = se$. In `exists_antiscreened`, `hle` is entrywise screening of row $i$, and `Finset.sum_lt_sum` turns it, with the strict inequality `hi`, into $s < s$.

`cluster_products` writes $v$ and $P$ through `J`, expands each product with `hJJ`, and lets `module` compare the coefficients of $1$ and $J$; $JP = 0$ is not isolated. In `cluster_closed_form`, `h1` is the displayed product and `hc` makes the bracket vanish. The resulting right inverse `hinv` gives both invertibility and, through `inv_eq_right_inv`, the formula for $W$. `cluster_antiscreening` gets $N > 1$ from $i \ne j$, then positivity of the denominator and of $\delta$, and reads off the entries `h1` and `h2`.

`dimer_antiscreening` identifies `dimerV` and `dimerP` with the cluster on `Fin 2`. Its step `hδ` is $\delta < D/2$, which after clearing denominators reduces to $D > 0$. Finally, `exists_antiscreened_witness` verifies every hypothesis of `exists_antiscreened` for the dimer $U = 2$, $V = 1$, $p = 1$ with $s = 3$ and $i = 0$.
